import Mathlib

/-!
# Border traps in a GeO₂/n-Ge gate stack: depth weight and dispersion kernel

Electrons tunnel between Ge and traps in the oxide of a model GeO₂/n-Ge stack in accumulation. A trap layer divides the stack into two series capacitances per area: ee/gg towards the gate and ee/(xx + dd) towards the Ge. Here ee is the oxide permittivity, gg the distance from the layer to the gate, xx the layer's distance from the Ge surface, and dd the oxide thickness equivalent to the Ge surface capacitance. The oxide thickness is thus xx + gg. The variable v is an added real capacitance per area between the layer and the Ge.

At angular frequency ω, traps with capture time τ, whose density and capture rate are taken as independent of energy, add a capacitance proportional to arctan(y)/y, where y = ωτ. At fixed τ, y·d/dy is the derivative with respect to ln ω.
-/

open Real

namespace BorderTrapsInAGeoN

/-- For positive ee, gg, xx and dd, the series combination of ee/gg and ee/(xx + dd) + v has derivative w² with respect to v at v = 0, where w = (xx + dd)/(xx + dd + gg) is the voltage-divider weight of the trap layer. -/
theorem stack_capacitance_sensitivity_eq_depth_weight_squared (ee gg xx dd : ℝ) (hee : 0 < ee) (hgg : 0 < gg) (hxx : 0 < xx) (hdd : 0 < dd)
    (hne : ee / gg + ee / (xx + dd) + 0 ≠ 0) :
    deriv (fun v ↦ ee / gg * (ee / (xx + dd) + v) / (ee / gg + ee / (xx + dd) + v)) 0 = ((xx + dd) / (xx + dd + gg)) ^ 2 := by
  have hder : HasDerivAt (fun v ↦ ee / gg * (ee / (xx + dd) + v) / (ee / gg + ee / (xx + dd) + v)) _ 0 :=
    (((hasDerivAt_id' _).const_add (ee / (xx + dd))).const_mul (ee / gg)).fun_div ((hasDerivAt_id' _).const_add (ee / gg + ee / (xx + dd))) (by positivity)
  rw [hder.deriv]
  field_simp
  ring

/-- For y = ωτ > 0, minus y times the derivative of the trap capacitance factor arctan(y)/y with respect to y equals the dispersion kernel arctan(y)/y − 1/(1 + y²). -/
theorem neg_log_derivative_of_trap_capacitance_eq_dispersion_kernel (y : ℝ) (hy : 0 < y) :
    (-y) * deriv (fun y ↦ arctan y / y) y = arctan y / y - 1 / (1 + y ^ 2) := by
  have hder : HasDerivAt (fun y ↦ arctan y / y) _ y :=
    (hasDerivAt_id' _).arctan.fun_div (hasDerivAt_id' _) (by positivity)
  rw [hder.deriv]
  field_simp
  ring

end BorderTrapsInAGeoN
